import Mathlib

/-!
# Chloride number in a finite charged cell in Donnan equilibrium with CaCl₂

A neutral cell of volume V with an even number Ms of fixed charges −e exchanges CaCl₂ units with a reservoir. The ions are ideal, with activities z₊ and z₋, and K = z₊z₋²V³. The Donnan chloride number n0 solves n0²(n0+Ms)/2 = K; the corresponding calcium number is N₊ = (n0+Ms)/2.

The following results are premises, not proved here. In a large cell, to leading order, the chloride number has variance σ² = 4/(1/N₊ + 4/n0), and δ, its mean minus n0, obeys n0(3n0+2Ms)δ − n0(n0+Ms) + (3n0+Ms)σ² = 0. For Ms → ∞ at fixed x = √(2K/Ms), n0 tends to x, the partition function is proportional to cosh x, and the mean chloride number is x·d(ln cosh x)/dx. In the theorems, log is the natural logarithm and deriv is the derivative with respect to x.
-/

open Real

namespace ChlorideNumberInAFiniteCharged

/-- For positive n0 and Ms, the large-cell expression for the variance of the chloride number, 4/(1/N₊ + 4/n0) with N₊ = (n0+Ms)/2, equals 2n0(n0+Ms)/(3n0+2Ms). -/
theorem chloride_variance_closed_form (n0 Ms : ℝ) (hn0 : 0 < n0) (hMs : 0 < Ms) :
    4 / (2 / (n0 + Ms) + 4 / n0) = 2 * n0 * (n0 + Ms) / (3 * n0 + 2 * Ms) := by
  field_simp
  ring

/-- For positive n0 and Ms, inserting σ² = 2n0(n0+Ms)/(3n0+2Ms) into [n0(n0+Ms) − (3n0+Ms)σ²]/[n0(3n0+2Ms)], the large-cell expression for the mean chloride number minus its Donnan value, gives −3n0(n0+Ms)/(3n0+2Ms)². -/
theorem mean_chloride_shift_closed_form (n0 Ms : ℝ) (hn0 : 0 < n0) (hMs : 0 < Ms) :
    (n0 * (n0 + Ms) - (3 * n0 + Ms) * 2 * n0 * (n0 + Ms) / (3 * n0 + 2 * Ms)) / (n0 * (3 * n0 + 2 * Ms)) = (-3) * n0 * (n0 + Ms) / (3 * n0 + 2 * Ms) ^ 2 := by
  field_simp
  ring

/-- For x > 0, the expression x·d(ln cosh x)/dx for the mean chloride number in the limit of many fixed charges at fixed x equals x·tanh x. -/
theorem mean_chloride_expression_eq_x_mul_tanh (x : ℝ) (hx : 0 < x) :
    x * deriv (fun x ↦ log (cosh x)) x = x * tanh x := by
  have hder : HasDerivAt (fun x ↦ log (cosh x)) _ x :=
    (hasDerivAt_id' _).cosh.log (by positivity)
  rw [hder.deriv]
  rw [Real.tanh_eq_sinh_div_cosh]
  field_simp

end ChlorideNumberInAFiniteCharged
